import Mathlib

/-!
# Fast neutrals in a decelerated ion beam

Singly charged germanium ions cross a straight drift filled with argon of uniform density and are then decelerated before a wafer. In the drift, some ions capture an electron and become fast neutrals. Capture changes neither speed nor direction, no particle is lost, and the decelerating field does not act on neutrals.

rho is the ion energy before deceleration divided by that after it. y is the number of neutrals per ion arriving at the wafer, so y/(1 + y) is the neutral fraction and rho·y/(1 + rho·y) is the neutrals' share of the delivered kinetic energy.

With reionisation in the drift included, t is the gas number density times the capture cross-section times the drift length, r is the electron-loss cross-section of the neutrals divided by the capture cross-section, and fr is the neutral fraction at the end of the drift.
-/

open Real

namespace FastNeutralsInADeceleratedIon

/-- At rho = 1, the derivative of the neutrals' energy share with respect to rho, at fixed y, equals the neutral fraction times the ion fraction. -/
theorem deriv_neutral_energy_share_at_equal_energies (y : ℝ) (hy : 0 < y) :
    deriv (fun rho ↦ rho * y / (1 + rho * y)) 1 = y / (1 + y) * (1 - y / (1 + y)) := by
  have hder : HasDerivAt (fun rho ↦ rho * y / (1 + rho * y)) _ 1 :=
    ((hasDerivAt_id' _).mul_const y).fun_div (((hasDerivAt_id' _).mul_const y).const_add 1) (by positivity)
  rw [hder.deriv]
  field_simp

/-- The neutral fraction fr = (1 − e^(−(1 + r)t))/(1 + r) satisfies the rate equation with capture and reionisation: its derivative with respect to t is 1 − fr − r·fr. -/
theorem neutral_fraction_satisfies_rate_equation_with_reionisation (t r fr : ℝ) (ht : 0 < t) (hr : 0 < r) (efr : fr = (1 - exp ((-(1 + r)) * t)) / (1 + r)) :
    deriv (fun t ↦ (1 - exp ((-(1 + r)) * t)) / (1 + r)) t = 1 - fr - r * fr := by
  subst efr
  have hder : HasDerivAt (fun t ↦ (1 - exp ((-(1 + r)) * t)) / (1 + r)) _ t :=
    (((hasDerivAt_id' _).const_mul (-(1 + r))).exp.const_sub 1).div_const (1 + r)
  rw [hder.deriv]
  field_simp
  ring

end FastNeutralsInADeceleratedIon
